import Mathlib

/-!
# Density and thickness of an obliquely deposited film in a two-dimensional shadowing model

A coating such as MgF₂ grows from a parallel vapour beam arriving at angle a (radians) from the wafer normal. In this two-dimensional model, vapour stays where it strikes and forms identical dense columns of horizontal width 2r, topped by semicircular caps of radius r. Each cap begins where its neighbour's shadow ends, at r/cos a from that neighbour's centre, so the period is r + r/cos a. The symbol fa is the film's solid fraction, given in each theorem by the hypothesis fa = 2 cos a/(1 + cos a). Conservation of solid in steady growth makes cos a/fa the film thickness divided by that of a dense film grown in the same time facing the beam. Near grazing incidence the shadow dominates the period, giving the approximation 2 cos a for the solid fraction. The theorems are algebraic steps, assuming a > 0 and nonzero denominators.
-/

open Real

namespace DensityAndThicknessOfAnObliquely

/-- The column width 2r divided by the period r + r/cos a equals the solid fraction fa = 2 cos a/(1 + cos a), for any cap radius r > 0. -/
theorem column_width_over_period_eq_solid_fraction (a r fa : ℝ) (ha : 0 < a) (hr : 0 < r) (hne : 1 + cos a ≠ 0) (hne1 : r + r / cos a ≠ 0)
    (hne2 : cos a ≠ 0) (efa : fa = 2 * cos a / (1 + cos a)) :
    2 * r / (r + r / cos a) = fa := by
  subst efa
  grind

/-- The relative film thickness cos a/fa equals (1 + cos a)/2. -/
theorem relative_thickness_eq_half_one_add_cos (a fa : ℝ) (ha : 0 < a) (hne : 1 + cos a ≠ 0) (hne1 : fa ≠ 0)
    (efa : fa = 2 * cos a / (1 + cos a)) :
    cos a / fa = (1 + cos a) / 2 := by
  subst efa
  grind

/-- The cosine of the deposition angle is recovered from the solid fraction as cos a = fa/(2 − fa). -/
theorem cos_deposition_angle_from_solid_fraction (a fa : ℝ) (ha : 0 < a) (hne : 1 + cos a ≠ 0) (hne1 : 2 - fa ≠ 0)
    (efa : fa = 2 * cos a / (1 + cos a)) :
    fa / (2 - fa) = cos a := by
  subst efa
  field_simp
  ring

/-- The ratio of the grazing-incidence approximation 2 cos a to the solid fraction fa is 1 + cos a. -/
theorem grazing_approximation_over_solid_fraction_eq_one_add_cos (a fa : ℝ) (ha : 0 < a) (hne : 1 + cos a ≠ 0) (hne1 : fa ≠ 0)
    (efa : fa = 2 * cos a / (1 + cos a)) :
    2 * cos a / fa = 1 + cos a := by
  subst efa
  grind

end DensityAndThicknessOfAnObliquely
